import Mathlib

/-!
# Logarithmic derivatives in the particle balance of a one-zone discharge

In a steady, uniform plasma, Maxwellian electrons ionise atoms in one step, and ions reach the walls at the Bohm speed u_B ∝ √Tt. Tt is the electron temperature and Ee the ionisation threshold, both in volts; x = Ee/Tt. Particle balance reads K·n_g·d = u_B, with rate coefficient K, gas density n_g and effective length d (volume divided by wall area weighted with fixed edge-to-bulk density ratios). Threshold and ion mass are held fixed.

For the Arrhenius rate K = K₀·exp(−Ee/Tt), the balance gives K₀·n_g·d ∝ √Tt·exp(Ee/Tt), or ln Λ = x − (ln x)/2, where Λ = K₀·n_g·d/u_E and u_E is the Bohm speed at Tt = Ee. For a cross section that is instead a peak of vanishing width at threshold, the ratio of ionisation to loss is proportional to Ee·exp(−Ee/Tt)/Tt². The theorems differentiate these expressions; log is the natural logarithm.
-/

open Real

namespace LogarithmicDerivativesInTheParticleBalance

/-- For x > 0, the derivative of x − (ln x)/2 with respect to ln x is x − 1/2. The differentiated expression is ln Λ in the particle balance with the Arrhenius rate. -/
theorem arrhenius_balance_log_slope_in_threshold_ratio (x : ℝ) (hx : 0 < x) :
    x * deriv (fun x ↦ x - log x / 2) x = x - 1 / 2 := by
  have hder : HasDerivAt (fun x ↦ x - log x / 2) _ x :=
    (hasDerivAt_id' _).fun_sub (((hasDerivAt_id' _).log (by positivity)).div_const 2)
  rw [hder.deriv]
  field_simp

/-- For positive temperature and threshold, the logarithm of √Tt·exp(Ee/Tt) has derivative −(Ee/Tt − 1/2) with respect to ln Tt. Up to a constant factor, √Tt·exp(Ee/Tt) is the product K₀·n_g·d that the balance requires with the Arrhenius rate. -/
theorem arrhenius_balance_log_slope_in_temperature (Tt Ee : ℝ) (hTt : 0 < Tt) (hEe : 0 < Ee) :
    Tt * deriv (fun Tt ↦ log (√Tt * exp (Ee / Tt))) Tt = -(Ee / Tt - 1 / 2) := by
  have hder : HasDerivAt (fun Tt ↦ log (√Tt * exp (Ee / Tt))) _ Tt :=
    (((hasDerivAt_id' _).sqrt (by positivity)).fun_mul ((hasDerivAt_const _ Ee).fun_div (hasDerivAt_id' _) (by positivity)).exp).log (by positivity)
  rw [hder.deriv]
  field_simp
  rw [Real.sq_sqrt (by positivity)]
  ring

/-- For positive temperature and threshold, the logarithm of Ee·exp(−Ee/Tt)/Tt² has derivative Ee/Tt − 2 with respect to ln Tt. Up to a constant factor, Ee·exp(−Ee/Tt)/Tt² is the ratio of ionisation to loss for a cross section that is a peak of vanishing width at threshold. -/
theorem threshold_peak_ionisation_to_loss_log_slope (Tt Ee : ℝ) (hTt : 0 < Tt) (hEe : 0 < Ee) :
    Tt * deriv (fun Tt ↦ log (Ee * exp ((-Ee) / Tt) / Tt ^ 2)) Tt = Ee / Tt - 2 := by
  have hder : HasDerivAt (fun Tt ↦ log (Ee * exp ((-Ee) / Tt) / Tt ^ 2)) _ Tt :=
    ((((hasDerivAt_const _ (-Ee)).fun_div (hasDerivAt_id' _) (by positivity)).exp.const_mul Ee).fun_div ((hasDerivAt_id' _).fun_pow 2) (by positivity)).log (by positivity)
  rw [hder.deriv]
  field_simp
  ring

end LogarithmicDerivativesInTheParticleBalance
